import Mathlib

/-!
# Charging of a storage node through subthreshold leakage

A storage node, initially at ground, is charged by leakage through an n-channel transistor from a bitline at fixed potential V_H > 0. Wordline and body potentials, temperature and the node capacitance C are constant, and the channel is the sole leakage path. It is long and uniform, in weak inversion, with Boltzmann statistics and quasi-steady diffusion.

p is the surface potential relative to the body, g the body factor, and n the subthreshold slope factor, the derivative of the wordline-body voltage with respect to p. x is the node potential and th = k_B·T/q the thermal voltage, with q the elementary charge. With I₀ the leakage current at x = 0, s = t·I₀/(C·th) is the dimensionless form of the time t. Further, b = exp(−V_H/th) and W = exp(x/th).
-/

open Real

namespace ChargingOfAStorageNodeThrough

/-- The sum of the surface potential p and the body term g·√p has the derivative 1 + g/(2·√p) with respect to p. -/
theorem deriv_surface_potential_add_body_term (p g : ℝ) (hp : 0 < p) (hg : 0 < g) :
    deriv (fun p ↦ p + g * √p) p = 1 + g / (2 * √p) := by
  have hder : HasDerivAt (fun p ↦ p + g * √p) _ p :=
    (hasDerivAt_id' _).fun_add (((hasDerivAt_id' _).sqrt (by positivity)).const_mul g)
  rw [hder.deriv]
  ring

/-- If the gate-source voltage falls by x and the threshold voltage rises by (n − 1)·x, the resulting change of gate-source voltage minus threshold, divided by n·th, equals −x/th. -/
theorem slope_factor_cancels_in_exponent (x th n : ℝ) (hx : 0 < x) (hth : 0 < th) (hn : 0 < n) :
    ((-x) - (n - 1) * x) / (n * th) = (-x) / th := by
  field_simp
  ring

/-- The explicit expression W = (1 − (1 − b)·exp(−b·s/(1 − b)))/b satisfies the charging equation dW/ds = (1 − b·W)/(1 − b) at every s > 0. -/
theorem explicit_solution_satisfies_charging_equation (s b W : ℝ) (hs : 0 < s) (hb : 0 < b) (hne : 1 - b ≠ 0)
    (eW : W = (1 - (1 - b) * exp ((-b) * s / (1 - b))) / b) :
    deriv (fun s ↦ (1 - (1 - b) * exp ((-b) * s / (1 - b))) / b) s = (1 - b * W) / (1 - b) := by
  subst eW
  have hder : HasDerivAt (fun s ↦ (1 - (1 - b) * exp ((-b) * s / (1 - b))) / b) _ s :=
    (((((hasDerivAt_id' _).const_mul (-b)).div_const (1 - b)).exp.const_mul (1 - b)).const_sub 1).div_const b
  rw [hder.deriv]
  field_simp
  ring

end ChargingOfAStorageNodeThrough
